import Mathlib

/-!
# Memory window of a gate stack with interface traps: saturation and critical pulse length

A transistor gate stack comprises a film (thickness xf, absolute permittivity ef, capacitance per area C_F = ef/xf) and an interlayer (likewise xi, ei, C_I = ei/xi). Traps between them have capacitance per area ct = q²D, with q the elementary charge and D their constant density per area and energy. Their charge relaxes towards momentary equilibrium with time constant τ₀. Alternating voltage pulses ±U of length t_w, applied across both layers without pause, set the film polarisation to ±P.

Define p = P/(C_F·U), g = ct/(C_F+C_I) and τ = τ₀/(1+g). In the periodic state the memory window (the difference of the two threshold voltages) is 2U[p−(1+p)f], where f = [g/(1+g)]·tanh(t_w/(2τ)). The long-pulse limit of this trapping factor f is fs. For 0<p<g the window vanishes at the critical pulse length t_c = τ·log[(g+p+2gp)/(g−p)], with log the natural logarithm. Finally, d = g−p.
-/

open Real

namespace MemoryWindowOfAGateStack

/-- For positive thicknesses, permittivities and trap capacitance, the saturated trapping factor fs = ct/(ct + C_I + C_F) equals ct/(ct + C_I) times xf/(xf + x*), where x* = ef/(ct + C_I). -/
theorem saturated_trapping_factor_in_terms_of_film_thickness (xf xi ef ei ct fs : ℝ) (hxf : 0 < xf) (hxi : 0 < xi) (hef : 0 < ef) (hei : 0 < ei)
    (hct : 0 < ct) (efs : fs = ct / (ct + ei / xi + ef / xf)) :
    fs = ct / (ct + ei / xi) * xf / (xf + ef / (ct + ei / xi)) := by
  subst efs
  field_simp

/-- At fixed g > 0, the expression for t_c/τ₀ has derivative 2/g with respect to the reduced polarisation p at p = 0. -/
theorem critical_pulse_length_slope_at_zero_polarisation (g : ℝ) (hg : 0 < g) (hne : g - 0 ≠ 0) :
    deriv (fun p ↦ log ((g + p + 2 * g * p) / (g - p)) / (1 + g)) 0 = 2 / g := by
  have hder : HasDerivAt (fun p ↦ log ((g + p + 2 * g * p) / (g - p)) / (1 + g)) _ 0 :=
    (((((hasDerivAt_id' _).const_add g).fun_add ((hasDerivAt_id' _).const_mul (2 * g))).fun_div ((hasDerivAt_id' _).const_sub g) (by positivity)).log (by positivity)).div_const (1 + g)
  rw [hder.deriv]
  field_simp
  ring

/-- At fixed g > 0, the term log(g + p + 2gp) of t_c/τ, written with p = g − d, has derivative −(1 + 2g)/(2g(1 + g)) with respect to d at d = 0. -/
theorem critical_pulse_length_log_numerator_slope_at_p_eq_g (g : ℝ) (hg : 0 < g) :
    deriv (fun d ↦ log (g + (g - d) + 2 * g * (g - d))) 0 = (-(1 + 2 * g)) / (2 * g * (1 + g)) := by
  have hder : HasDerivAt (fun d ↦ log (g + (g - d) + 2 * g * (g - d))) _ 0 :=
    ((((hasDerivAt_id' _).const_sub g).const_add g).fun_add (((hasDerivAt_id' _).const_sub g).const_mul (2 * g))).log (by positivity)
  rw [hder.deriv]
  ring

end MemoryWindowOfAGateStack
